import Mathlib

/-!
# Nucleation barrier of a conducting needle in an electric field

A perfectly conducting embryo forms in a dielectric of absolute permittivity es, in a uniform field Fs at fixed voltage. Its free energy G is the interface cost (gs per area) minus the polarisation gain; the following expressions are premises.

For a needle, a slender prolate spheroid with semiaxis a along the field and fixed transverse semiaxis bs, G = π²·gs·bs·a − (2π/3)·es·Fs²·a³/L, with L = ln(2a/bs) − 1. Ls is L held constant, and acs is the critical semiaxis a at which G then peaks. xi is the aspect ratio a/bs, and Lx = ln(2·xi) − 1 is L varying with it.

For a sphere of radius R, G = 4π·gs·R² − 2π·es·Fs²·R³.

Both expressions omit the bulk chemical energy, dg times the volume, where dg is the zero-field free energy per volume of the conducting phase minus the host's.
-/

open Real

namespace NucleationBarrierOfAConductingNeedle

/-- At the critical semiaxis acs = √(π·bs·gs·Ls/(2·es·Fs²)), the needle's free energy with the logarithm held at Ls equals (2π²/3)·bs·gs·acs, two thirds of its interface cost. -/
theorem needle_free_energy_at_critical_semiaxis (bs gs es Fs Ls acs : ℝ) (hbs : 0 < bs) (hgs : 0 < gs) (hes : 0 < es) (hFs : 0 < Fs)
    (hLs : 0 < Ls) (eacs : acs = √(π * bs * gs * Ls / (2 * es * Fs ^ 2))) :
    π ^ 2 * gs * bs * acs - 2 * π / 3 * es * Fs ^ 2 * acs ^ 3 / Ls = 2 * π ^ 2 / 3 * bs * gs * √(π * bs * gs * Ls / (2 * es * Fs ^ 2)) := by
  subst eacs
  grind

/-- The factor xi³/(ln(2·xi) − 1), through which the needle's polarisation gain depends on the aspect ratio, has the derivative xi²·(3·Lx − 1)/Lx² with respect to xi, for xi > 0 and Lx ≠ 0. -/
theorem deriv_aspect_ratio_cubed_over_logarithm (xi Lx : ℝ) (hxi : 0 < xi) (hne : log (2 * xi) - 1 ≠ 0) (hne1 : Lx ^ 2 ≠ 0)
    (eLx : Lx = log (2 * xi) - 1) :
    deriv (fun xi ↦ xi ^ 3 / (log (2 * xi) - 1)) xi = xi ^ 2 * (3 * Lx - 1) / Lx ^ 2 := by
  subst eLx
  have hder : HasDerivAt (fun xi ↦ xi ^ 3 / (log (2 * xi) - 1)) _ xi :=
    ((hasDerivAt_id' _).fun_pow 3).fun_div ((((hasDerivAt_id' _).const_mul 2).log (by positivity)).sub_const 1) hne
  rw [hder.deriv]
  field_simp
  ring

/-- At the radius R = 4·gs/(3·es·Fs²), the free energy of a spherical embryo equals 64π·gs³/(27·es²·Fs⁴). -/
theorem sphere_free_energy_at_critical_radius (gs es Fs : ℝ) (hgs : 0 < gs) (hes : 0 < es) (hFs : 0 < Fs) :
    4 * π * gs * (4 * gs / (3 * es * Fs ^ 2)) ^ 2 - 2 * π * es * Fs ^ 2 * (4 * gs / (3 * es * Fs ^ 2)) ^ 3 = 64 * π * gs ^ 3 / (27 * es ^ 2 * Fs ^ 4) := by
  field_simp
  ring

/-- For positive dg, the needle's interface cost π²·gs·a·bs and its bulk chemical energy (4π/3)·dg·a·bs² add up to an interface cost with the effective energy per area gs + 4·bs·dg/(3π). -/
theorem bulk_energy_combines_into_effective_interface_energy (a bs gs dg : ℝ) (ha : 0 < a) (hbs : 0 < bs) (hgs : 0 < gs) (hdg : 0 < dg) :
    π ^ 2 * gs * a * bs + 4 * π / 3 * dg * a * bs ^ 2 = π ^ 2 * (gs + 4 * bs * dg / (3 * π)) * a * bs := by
  field_simp

end NucleationBarrierOfAConductingNeedle
